import Mathlib

/-!
# Algebraic steps in the Drude law of optical rotation for a model of cubic NaClO₃

A model cubic NaClO₃ crystal consists of independent chiral chromophores, each with three coupled oscillating electrons. The response is linear, undamped, off resonance and first order in wave number times chromophore size. The rotatory power ρ is proportional to Σₙ Rₙλₙ²/(λ² − λₙ²), where transition n has rotational strength Rₙ and wavelength λₙ. The model has one symmetric mode (∥) and two degenerate modes (⊥), with R∥ + 2R⊥ = 0.

Here w and wn are the angular frequencies of the light and of transition n, and x is the light's vacuum wavelength λ. The symbol la is a transition wavelength λₙ; in the last theorem la is λ∥ and lb is λ⊥. The symbol shp is the dimensionless ratio ρ/K, with K = 2μ₀NR∥/(3ħ) and N the number density of chromophores; its two-term form is taken as a hypothesis.
-/

open Real

namespace AlgebraicStepsInTheDrudeLaw

/-- For positive frequencies off resonance, the resonant factor 1/(ωₙ − ω) minus the antiresonant factor 1/(ωₙ + ω) equals 2ω/(ωₙ² − ω²). -/
theorem resonant_minus_antiresonant_factor (w wn : ℝ) (hw : 0 < w) (hwn : 0 < wn) (hne : wn - w ≠ 0) (hne1 : wn ^ 2 - w ^ 2 ≠ 0) :
    1 / (wn - w) - 1 / (wn + w) = 2 * w / (wn ^ 2 - w ^ 2) := by
  field_simp
  ring

/-- Off resonance, the factor ω²/(ωₙ² − ω²), written with inverse wavelengths in place of the frequencies, equals the Drude factor λₙ²/(λ² − λₙ²). -/
theorem drude_factor_in_wavelengths (x la : ℝ) (hx : 0 < x) (hla : 0 < la) (hne : (1 / la) ^ 2 - (1 / x) ^ 2 ≠ 0)
    (hne1 : x ^ 2 - la ^ 2 ≠ 0) :
    (1 / x) ^ 2 / ((1 / la) ^ 2 - (1 / x) ^ 2) = la ^ 2 / (x ^ 2 - la ^ 2) := by
  field_simp

/-- Off resonance, the Drude factor λₙ²/(λ² − λₙ²) equals the constant −1 minus the remainder λ²/(λₙ² − λ²). -/
theorem drude_factor_eq_neg_one_minus_remainder (x la : ℝ) (hx : 0 < x) (hla : 0 < la) (hne : x ^ 2 - la ^ 2 ≠ 0)
    (hne1 : la ^ 2 - x ^ 2 ≠ 0) :
    la ^ 2 / (x ^ 2 - la ^ 2) = (-1) - x ^ 2 / (la ^ 2 - x ^ 2) := by
  field_simp
  ring

/-- If ρ/K is the Drude factor at λ∥ minus the Drude factor at λ⊥, then away from both resonances it equals (λ∥² − λ⊥²)λ²/[(λ² − λ∥²)(λ² − λ⊥²)]. -/
theorem two_term_rotation_as_single_fraction (x la lb shp : ℝ) (hx : 0 < x) (hla : 0 < la) (hlb : 0 < lb) (hne : x ^ 2 - la ^ 2 ≠ 0)
    (hne1 : x ^ 2 - lb ^ 2 ≠ 0) (hne2 : (x ^ 2 - la ^ 2) * (x ^ 2 - lb ^ 2) ≠ 0)
    (eshp : shp = la ^ 2 / (x ^ 2 - la ^ 2) - lb ^ 2 / (x ^ 2 - lb ^ 2)) :
    shp = (la ^ 2 - lb ^ 2) * x ^ 2 / ((x ^ 2 - la ^ 2) * (x ^ 2 - lb ^ 2)) := by
  subst eshp
  field_simp
  ring

end AlgebraicStepsInTheDrudeLaw
